import Mathlib

/-!
# Vapour entropy and vapour pressure in a cell model of a liquid

A classical molecule is either in an ideal vapour at pressure p or in a liquid, where it moves freely in a cell of constant free volume w at the constant potential energy −u. The liquid's own pressure–volume term is neglected. T is the temperature in energy units (Boltzmann's constant times the absolute temperature), and entropies are in units of Boltzmann's constant.

Without internal motions, the vapour's partition function per molecule is b·T^(5/2)/p, where b = (2πm)^(3/2)/h³, m is the molecule's mass and h is Planck's constant. The Gibbs energy per molecule is −T times the logarithm of the partition function. Equal Gibbs energies of liquid and vapour give the vapour pressure (T/w)·exp(−u/T).
-/

open Real

namespace VapourEntropyAndVapourPressureIn

/-- The entropy per molecule of the vapour, as minus the derivative of its Gibbs energy with respect to T at constant p, is the logarithm of the partition function plus 5/2. -/
theorem vapour_entropy_from_gibbs_energy (T p b : ℝ) (hT : 0 < T) (hp : 0 < p) (hb : 0 < b) :
    -deriv (fun T ↦ (-T) * log (b * (√T) ^ 5 / p)) T = log (b * (√T) ^ 5 / p) + 5 / 2 := by
  have hder : HasDerivAt (fun T ↦ (-T) * log (b * (√T) ^ 5 / p)) _ T :=
    (hasDerivAt_id' _).fun_neg.fun_mul ((((((hasDerivAt_id' _).sqrt (by positivity)).fun_pow 5).const_mul b).div_const p).log (by positivity))
  rw [hder.deriv]
  grind

/-- The derivative of the logarithm of the vapour pressure (T/w)·exp(−u/T) with respect to T is (u + T)/T². -/
theorem deriv_log_vapour_pressure (T w u : ℝ) (hT : 0 < T) (hw : 0 < w) (hu : 0 < u) :
    deriv (fun T ↦ log (T / w * exp ((-u) / T))) T = (u + T) / T ^ 2 := by
  have hder : HasDerivAt (fun T ↦ log (T / w * exp ((-u) / T))) _ T :=
    (((hasDerivAt_id' _).div_const w).fun_mul ((hasDerivAt_const _ (-u)).fun_div (hasDerivAt_id' _) (by positivity)).exp).log (by positivity)
  rw [hder.deriv]
  field_simp
  ring

end VapourEntropyAndVapourPressureIn
